import Mathlib

/-!
# Proton relaxation by Mn(H₂O)₆²⁺: dependence on correlation times and residence time

In the Solomon–Bloembergen–Morgan model (motional narrowing, exponential correlation functions), water protons exchanging with Mn(H₂O)₆²⁺ relax at a rate proportional to 1/(T1M + τM), where τM is a bound proton's residence time and T1M its longitudinal relaxation time. Here 1/T1M = K[3j(ωI, τc1) + 7j(ωS, τc2)] + C·j(ωS, τe2), a dipolar plus a scalar part, with spectral density j(ω, τ) = τ/(1 + ω²τ²) and proton and electron Larmor angular frequencies ωI, ωS.

In the theorems, om is an angular frequency ω, tau a correlation time τ, tt time, x = ωτ, and k a factor multiplying τ. Further, y is τM, wx the zero-field electron relaxation rate, Dx the zero-field dipolar part of 1/T1M (held fixed), and Cx is C = (2/3)(A/ħ)²S(S+1), for scalar coupling A and electron spin S. At zero field, τe2 = y/(1 + wx·y). All variables are positive.
-/

open Real

namespace ProtonRelaxationByMnHO

/-- For t > 0, the time derivative of exp(−t/τ)·τ(ωτ sin ωt − cos ωt)/(1 + ω²τ²) is exp(−t/τ) cos ωt, the exponential correlation function times a cosine. -/
theorem antiderivative_of_exponential_correlation_times_cosine (om tau tt : ℝ) (hom : 0 < om) (htau : 0 < tau) (htt : 0 < tt) :
    deriv (fun tt ↦ exp ((-tt) / tau) * tau * (om * tau * sin (om * tt) - cos (om * tt)) / (1 + om ^ 2 * tau ^ 2)) tt = exp ((-tt) / tau) * cos (om * tt) := by
  have hder : HasDerivAt (fun tt ↦ exp ((-tt) / tau) * tau * (om * tau * sin (om * tt) - cos (om * tt)) / (1 + om ^ 2 * tau ^ 2)) _ tt :=
    ((((hasDerivAt_id' _).fun_neg.div_const tau).exp.mul_const tau).fun_mul ((((hasDerivAt_id' _).const_mul om).sin.const_mul (om * tau)).fun_sub ((hasDerivAt_id' _).const_mul om).cos)).div_const (1 + om ^ 2 * tau ^ 2)
  rw [hder.deriv]
  field_simp
  ring

/-- The negative of exp(−t/τ)·τ(ωτ sin ωt − cos ωt)/(1 + ω²τ²), evaluated at t = 0, equals the spectral density j(ω, τ) = τ/(1 + ω²τ²). -/
theorem neg_antiderivative_at_zero_eq_spectral_density (om tau : ℝ) (hom : 0 < om) (htau : 0 < tau) :
    -(exp ((-0) / tau) * tau * (om * tau * sin (om * 0) - cos (om * 0)) / (1 + om ^ 2 * tau ^ 2)) = tau / (1 + om ^ 2 * tau ^ 2) := by
  simp
  ring

/-- Multiplying the correlation time τ = x/ω by k at fixed frequency multiplies the spectral density by k(1 + x²)/(1 + k²x²). -/
theorem spectral_density_ratio_for_scaled_correlation_time (x k om : ℝ) (hx : 0 < x) (hk : 0 < k) (hom : 0 < om) :
    k * x / om / (1 + om ^ 2 * (k * x / om) ^ 2) / (x / om / (1 + om ^ 2 * (x / om) ^ 2)) = k * (1 + x ^ 2) / (1 + k ^ 2 * x ^ 2) := by
  field_simp

/-- At x = 1/√k, the ratio k(1 + x²)/(1 + k²x²) of the spectral densities for correlation times kτ and τ equals 1. -/
theorem spectral_density_ratio_eq_one_at_inverse_sqrt (k : ℝ) (hk : 0 < k) :
    k * (1 + (1 / √k) ^ 2) / (1 + k ^ 2 * (1 / √k) ^ 2) = 1 := by
  field_simp
  rw [Real.sq_sqrt (by positivity)]
  ring

/-- The expression 3 + 7(1 − x²)/(1 + x²)² equals 17/8 + 7(x² − 3)²/[8(1 + x²)²]. With x = ωSτ, it is the expression for the slope in τ of the dipolar bracket when τc1 = τc2 = τ and ωIτ ≪ 1. -/
theorem dipolar_slope_expression_eq_constant_plus_square (x : ℝ) (hx : 0 < x) :
    3 + 7 * (1 - x ^ 2) / (1 + x ^ 2) ^ 2 = 17 / 8 + 7 * (x ^ 2 - 3) ^ 2 / (8 * (1 + x ^ 2) ^ 2) := by
  field_simp
  ring

/-- At zero field and fixed dipolar rate Dx, the derivative of T1M + τM = 1/(Dx + Cx·y/(1 + wx·y)) + y with respect to the residence time y is 1 − Cx/(Dx + (Cx + Dx·wx)·y)². -/
theorem deriv_relaxation_plus_residence_time_at_zero_field (y Cx Dx wx : ℝ) (hy : 0 < y) (hCx : 0 < Cx) (hDx : 0 < Dx) (hwx : 0 < wx) :
    deriv (fun y ↦ 1 / (Dx + Cx * y / (1 + wx * y)) + y) y = 1 - Cx / (Dx + (Cx + Dx * wx) * y) ^ 2 := by
  have hder : HasDerivAt (fun y ↦ 1 / (Dx + Cx * y / (1 + wx * y)) + y) _ y :=
    ((hasDerivAt_const _ 1).fun_div ((((hasDerivAt_id' _).const_mul Cx).fun_div (((hasDerivAt_id' _).const_mul wx).const_add 1) (by positivity)).const_add Dx) (by positivity)).fun_add (hasDerivAt_id' _)
  rw [hder.deriv]
  field_simp
  ring

end ProtonRelaxationByMnHO
